import Mathlib

/-!
# Error of the linear estimate in two-bias diffraction overlay

Two pads each carry a resist grating above a copper grating of period P, shifted by e + d and e − d, where e is the overlay and d the bias (0 < d < P/4, |e| < P/4). With q = 2π/P, the intensity differences between diffraction orders +1 and −1 are taken to be A± = K sin[q(e ± d)], with the same K ≠ 0 in both pads. The linear estimate of the overlay is e_L = d(A₊ + A₋)/(A₊ − A₋). Expanding for small qe and qd at fixed ratio gives the starting point, assumed here:

q(e_L − e) ≈ [x(x² − y²)/3]·[1 + 2(x² + y²)/5 − y²/3],

where x = qe and y = qd. To leading order, (e_L − e)/q² is e(e² − d²)/3. The symbol v is the bias d, a length.
-/

open Real

namespace ErrorOfTheLinearEstimateIn

/-- For positive x = qe and y = qd, the second-order terms 2(x² + y²)/5 − y²/3 in the factor that corrects the leading error of the linear estimate combine to (6x² + y²)/15. -/
theorem second_order_terms_of_error_factor_combine (x y : ℝ) (hx : 0 < x) (hy : 0 < y) :
    2 * (x ^ 2 + y ^ 2) / 5 - y ^ 2 / 3 = (6 * x ^ 2 + y ^ 2) / 15 := by
  ring

/-- For a bias v > 0 and the overlay e = v/√3, the leading error of the linear estimate divided by q², namely e(e² − v²)/3, equals −2v³/(9√3). -/
theorem leading_error_at_overlay_bias_over_sqrt_three (v : ℝ) (hv : 0 < v) :
    v / √3 * ((v / √3) ^ 2 - v ^ 2) / 3 = (-2) * v ^ 3 / (9 * √3) := by
  field_simp
  rw [Real.sq_sqrt (by positivity)]
  ring

end ErrorOfTheLinearEstimateIn
